import Mathlib

/-!
# Energy of two coupled anharmonic bond oscillators within a stretching polyad

Two equivalent bond oscillators have actions I₁ = Js + Jz and I₂ = Js − Jz (in units of ħ) and phase difference ph. Their classical energy, as a wavenumber, is taken to be

E = oms(I₁ + I₂) − xs(I₁² + I₂²) + 2·ls·√(I₁I₂)·cos ph.

Here oms is the harmonic bond wavenumber, xs is minus the (negative) anharmonicity, and ls is the coupling, taken positive. Js is constant within a polyad, where the canonical pair (ph, Jz) moves under

H = −2·xs·Jz² + 2·ls·√(Js² − Jz²)·cos ph.

Setting Jx + iJy = √(Js² − Jz²)·exp(i·ph) places the motion on a sphere of radius Js. Detuning the bond wavenumbers to oms ± ds, with ds > 0, adds 2·ds·Jz to H. The angle b parametrizes the great circle Jy = 0 by Jx = Js·cos b and Jz = Js·sin b.
-/

open Real

namespace EnergyOfTwoCoupledAnharmonicBond

/-- For bond actions Js + Jz and Js − Jz with Js, Jz > 0, the energy E equals 2·oms·Js − 2·xs·Js², which is constant within a polyad, plus the reduced Hamiltonian H. -/
theorem energy_eq_polyad_constant_add_reduced_hamiltonian (Js Jz xs ls ph oms : ℝ) (hJs : 0 < Js) (hJz : 0 < Jz) (hxs : 0 < xs) (hls : 0 < ls)
    (homs : 0 < oms) :
    oms * (Js + Jz + (Js - Jz)) - xs * ((Js + Jz) ^ 2 + (Js - Jz) ^ 2) + 2 * ls * √((Js + Jz) * (Js - Jz)) * cos ph = 2 * oms * Js - 2 * xs * Js ^ 2 - 2 * xs * Jz ^ 2 + 2 * ls * √(Js ^ 2 - Jz ^ 2) * cos ph := by
  ring

/-- At fixed Js, Jz > 0, minus the derivative of H with respect to the phase difference ph is 2·ls·√(Js² − Jz²)·sin ph, that is, 2·ls·Jy. -/
theorem neg_phase_derivative_of_reduced_hamiltonian (Js Jz xs ls ph : ℝ) (hJs : 0 < Js) (hJz : 0 < Jz) (hxs : 0 < xs) (hls : 0 < ls) :
    -deriv (fun ph ↦ (-2) * xs * Jz ^ 2 + 2 * ls * √(Js ^ 2 - Jz ^ 2) * cos ph) ph = 2 * ls * √(Js ^ 2 - Jz ^ 2) * sin ph := by
  have hder : HasDerivAt (fun ph ↦ (-2) * xs * Jz ^ 2 + 2 * ls * √(Js ^ 2 - Jz ^ 2) * cos ph) _ ph :=
    ((hasDerivAt_id' _).cos.const_mul (2 * ls * √(Js ^ 2 - Jz ^ 2))).const_add ((-2) * xs * Jz ^ 2)
  rw [hder.deriv]
  ring

/-- On the great circle Jy = 0, at an angle b > 0 with nonzero sine and cosine, the derivative of the detuned Hamiltonian with respect to b factors as 2·Js·sin b·cos b times (−2·xs·Js − (ls/cos b − ds/sin b)). -/
theorem detuned_hamiltonian_derivative_along_great_circle (Js xs ls ds b : ℝ) (hJs : 0 < Js) (hxs : 0 < xs) (hls : 0 < ls) (hds : 0 < ds)
    (hb : 0 < b) (hne : cos b ≠ 0) (hne1 : sin b ≠ 0) :
    deriv (fun b ↦ (-2) * xs * Js ^ 2 * (sin b) ^ 2 + 2 * ls * Js * cos b + 2 * ds * Js * sin b) b = 2 * Js * sin b * cos b * ((-xs) * 2 * Js - (ls / cos b - ds / sin b)) := by
  have hder : HasDerivAt (fun b ↦ (-2) * xs * Js ^ 2 * (sin b) ^ 2 + 2 * ls * Js * cos b + 2 * ds * Js * sin b) _ b :=
    ((((hasDerivAt_id' _).sin.fun_pow 2).const_mul ((-2) * xs * Js ^ 2)).fun_add ((hasDerivAt_id' _).cos.const_mul (2 * ls * Js))).fun_add ((hasDerivAt_id' _).sin.const_mul (2 * ds * Js))
  rw [hder.deriv]
  field_simp
  ring

end EnergyOfTwoCoupledAnharmonicBond
